import Mathlib

/-!
# Delay of the stored energy behind a moving cavity resonance

In a silicon nanocavity, free carriers and heat shift the resonance of a single, constantly driven optical mode. The mode has a constant energy decay rate kap (photon lifetime 1/kap). The detuning dl is the laser angular frequency minus the resonance angular frequency at the operating point; zz = 2·dl/kap is the normalised detuning, and K2 = kap²/4 + dl².

For a small resonance shift varying in time as exp(p·t), the linearised amplitude equation gives the response of the stored energy. Divided by the static response, it is Hp = K2/((p + kap/2)² + dl²). This expression is the premise here. The delay of the stored energy behind the resonance is τ = kap/K2. All variables are real, and kap, dl and zz are positive.
-/

open Real

namespace DelayOfTheStoredEnergyBehind

/-- For a real growth rate p > 0, the reciprocal of the normalised energy response Hp equals 1 + (kap/K2)·p + p²/K2. -/
theorem inverse_energy_response_is_quadratic (p kap dl K2 Hp : ℝ) (hp : 0 < p) (hkap : 0 < kap) (hdl : 0 < dl)
    (eK2 : K2 = kap ^ 2 / 4 + dl ^ 2) (eHp : Hp = K2 / ((p + kap / 2) ^ 2 + dl ^ 2)) :
    1 / Hp = 1 + kap * p / K2 + p ^ 2 / K2 := by
  subst eHp eK2
  field_simp
  ring

/-- The derivative of the normalised energy response with respect to p, taken at p = 0, is −kap/K2, the negative of the delay τ. -/
theorem energy_response_slope_at_zero_eq_neg_delay (kap dl K2 : ℝ) (hkap : 0 < kap) (hdl : 0 < dl) (hne : (0 + kap / 2) ^ 2 + dl ^ 2 ≠ 0)
    (eK2 : K2 = kap ^ 2 / 4 + dl ^ 2) :
    deriv (fun p ↦ (kap ^ 2 / 4 + dl ^ 2) / ((p + kap / 2) ^ 2 + dl ^ 2)) 0 = (-kap) / K2 := by
  subst eK2
  have hder : HasDerivAt (fun p ↦ (kap ^ 2 / 4 + dl ^ 2) / ((p + kap / 2) ^ 2 + dl ^ 2)) _ 0 :=
    (hasDerivAt_const _ (kap ^ 2 / 4 + dl ^ 2)).fun_div ((((hasDerivAt_id' _).add_const (kap / 2)).fun_pow 2).add_const (dl ^ 2)) (by positivity)
  rw [hder.deriv]
  field_simp
  ring

/-- With the detuning written as zz·kap/2, the delay kap/(kap²/4 + (zz·kap/2)²) equals 4/(kap·(1 + zz²)). -/
theorem delay_in_terms_of_normalised_detuning (kap zz : ℝ) (hkap : 0 < kap) (hzz : 0 < zz) :
    kap / (kap ^ 2 / 4 + (zz * kap / 2) ^ 2) = 4 / (kap * (1 + zz ^ 2)) := by
  field_simp
  ring

end DelayOfTheStoredEnergyBehind
